import Mathlib

/-!
# Lower boundary of the spin-flip continuum of a two-dimensional electron gas

A two-dimensional electron gas at zero temperature has two occupied parabolic spin bands of mass m, split by D. A common Fermi level gives D = ħ²(k↑²−k↓²)/(2m). The single-particle spin-flip continuum at wave vector q lies between max(0, w₋) and w₊, where w± = D + ħ²q²/(2m) ± ħ²qk↑/m.

In the theorems, ka and kb are the majority and minority Fermi wave vectors k↑ and k↓, p is q, and M is m/ħ². The data are the energy d = D at q = 0 and the edges lo = w₋(q₀) > 0 and hi = w₊(q₀) at an error-free wave vector q₀; x is q/q₀. Thus (hi−lo)/2 = ħ²q₀k↑/m, and (hi+lo)/2 − d is the recoil energy ħ²q₀²/(2m). The three measured energies have independent errors, each with standard error σ.
-/

open Real

namespace LowerBoundaryOfTheSpinFlip

/-- With the spin splitting written as (ka² − kb²)/(2M), the lower boundary w₋ factorises as (p − (ka − kb))(p − (ka + kb))/(2M). -/
theorem lower_boundary_factorises (ka kb p M : ℝ) (hka : 0 < ka) (hkb : 0 < kb) (hp : 0 < p) (hM : 0 < M) :
    (ka ^ 2 - kb ^ 2) / (2 * M) + p ^ 2 / (2 * M) - p * ka / M = (p - (ka - kb)) * (p - (ka + kb)) / (2 * M) := by
  ring

/-- The lower boundary w₋ = d − ((hi − lo)/2)x + ((hi + lo)/2 − d)x² is a linear combination of the measured energies d, lo and hi, with weights 1 − x², x(x + 1)/2 and x(x − 1)/2 respectively. -/
theorem lower_boundary_in_measured_energies (x d lo hi : ℝ) (hx : 0 < x) (hd : 0 < d) (hlo : 0 < lo) (hhi : 0 < hi) :
    d - (hi - lo) / 2 * x + ((hi + lo) / 2 - d) * x ^ 2 = d * (1 - x ^ 2) + lo * x * (x + 1) / 2 + hi * x * (x - 1) / 2 := by
  ring

/-- The squares of the weights x(x + 1)/2 and x(x − 1)/2, with which the edges lo and hi enter the lower boundary, add up to x²(1 + x²)/2. -/
theorem sum_of_squared_edge_weights (x : ℝ) (hx : 0 < x) :
    (x * (x + 1) / 2) ^ 2 + (x * (x - 1) / 2) ^ 2 = x ^ 2 * (1 + x ^ 2) / 2 := by
  ring

end LowerBoundaryOfTheSpinFlip
